import Mathlib

/-!
# Loss-free reflection from a vibrating surface

A particle of mass mm reflects from a flat surface. It crosses a static attractive well of depth de with a flat bottom and strikes a hard wall that vibrates harmonically in thermal equilibrium and is frozen during each reflection. The share of particles reflected specularly without energy exchange is exp(−L), where L is the product of four times the squared normal wave number inside the well and the mean square wall displacement along the surface normal. This displacement is taken from the Debye model at high temperature.

xe is the kinetic energy of the motion along the normal far from the surface, and xa and xb are two values of it. ma is the mass of the vibrating surface unit, ta the surface temperature, th the surface Debye temperature, hb the reduced Planck constant and kb the Boltzmann constant. b is the slope of L against the normal energy, so that L = b·(xe + de).
-/

open Real

namespace LossFreeReflectionFromAVibrating

/-- Four times the squared normal wave number inside the well, multiplied by the high-temperature Debye mean square displacement along the surface normal, equals 24·mm·(xe + de)·ta/(ma·kb·th²). -/
theorem exponent_from_wave_number_and_normal_displacement (ma mm xe de hb ta kb th : ℝ) (hma : 0 < ma) (hmm : 0 < mm) (hxe : 0 < xe) (hde : 0 < de)
    (hhb : 0 < hb) (hta : 0 < ta) (hkb : 0 < kb) (hth : 0 < th) :
    4 * (2 * mm * (xe + de) / hb ^ 2) * (3 * hb ^ 2 * ta / (ma * kb * th ^ 2)) = 24 * mm * (xe + de) * ta / (ma * kb * th ^ 2) := by
  field_simp
  ring

/-- For the exponents La = b·(xa + de) and Lb = b·(xb + de) at two normal energies, La·xb − Lb·xa equals the well depth de times Lb − La. -/
theorem well_depth_relation_from_two_exponents (de b xa xb : ℝ) (hde : 0 < de) (hb : 0 < b) (hxa : 0 < xa) (hxb : 0 < xb) :
    b * (xa + de) * xb - b * (xb + de) * xa = de * (b * (xb + de) - b * (xa + de)) := by
  ring

end LossFreeReflectionFromAVibrating
